import Mathlib

/-!
# Leakage damping and group velocity of flexural modes in supported graphene

A graphene sheet is tied to hexagonal BN by harmonic springs normal to the interface, one per carbon atom. Coupling is weak, and contributions from pairs of different contacts average to zero. The spring constant of one contact is ks, the mass of a carbon atom m and that of a substrate atom ms. A flexural mode has angular frequency w and in-plane wavenumber q; the free sheet has the branch ac·q². The substrate's density of states per unit angular frequency, projected on the normal motion of a contacted surface atom and taken at w, is d. It belongs to the substrate with springs attached and the sheet held fixed. The local response of the free surface, cf, is the normal displacement of a surface atom per unit normal force on it, here taken as real and positive.
-/

open Real

namespace LeakageDampingAndGroupVelocityOf

/-- Inserting the imaginary part π·d/(2·ms·w) of the substrate's local response into the energy decay rate, which is ks²/(m·w) times that imaginary part, gives the rate π·ks²·d/(2·m·ms·w²). -/
theorem leakage_rate_from_imaginary_response (ks m ms w d : ℝ) (hks : 0 < ks) (hm : 0 < m) (hms : 0 < ms) (hw : 0 < w) (hd : 0 < d) :
    ks ^ 2 / (m * w) * (π * d / (2 * ms * w)) = π * ks ^ 2 * d / (2 * m * ms * w ^ 2) := by
  ring

/-- For the flexural branch with angular frequency √(ks/m + ac²·q⁴), the group velocity, its derivative with respect to q, is 2·ac²·q³ divided by that frequency. -/
theorem group_velocity_of_gapped_flexural_branch (ks m q ac : ℝ) (hks : 0 < ks) (hm : 0 < m) (hq : 0 < q) (hac : 0 < ac) :
    deriv (fun q ↦ √(ks / m + ac ^ 2 * q ^ 4)) q = 2 * ac ^ 2 * q ^ 3 / √(ks / m + ac ^ 2 * q ^ 4) := by
  have hder : HasDerivAt (fun q ↦ √(ks / m + ac ^ 2 * q ^ 4)) _ q :=
    ((((hasDerivAt_id' _).fun_pow 4).const_mul (ac ^ 2)).const_add (ks / m)).sqrt (by positivity)
  rw [hder.deriv]
  ring

/-- If the surface response with the contact spring attached is cf/(1 + ks·cf), then one minus ks times this response equals 1/(1 + ks·cf). -/
theorem one_sub_spring_constant_mul_loaded_response (ks cf : ℝ) (hks : 0 < ks) (hcf : 0 < cf) :
    1 - ks * cf / (1 + ks * cf) = 1 / (1 + ks * cf) := by
  field_simp
  ring

end LeakageDampingAndGroupVelocityOf
